import Mathlib

/-!
# Elastic energy and biaxial modulus of a film under equal in-plane strains

A flat, elastically isotropic film is strained equally along the in-plane axes 1 and 2 and is free to change its thickness along axis 3. To second order in the normal strains ε₁, ε₂, ε₃, measured from the relaxed state, its elastic free energy per unit relaxed volume is

f = ½C₁₁(ε₁² + ε₂² + ε₃²) + C₁₂(ε₁ε₂ + ε₂ε₃ + ε₃ε₁),

and the normal stresses, in excess of the hydrostatic stress, are σᵢᵢ = ∂f/∂εᵢ. In the theorems, ca and cb are the isothermal stiffnesses C₁₁ and C₁₂, e is the imposed in-plane strain ε, e3 is the strain ε₃ normal to the film, and e1 is ε₁ when varied alone. The theorems take ca, cb and e positive (tension). The biaxial modulus is M = C₁₁ + C₁₂ − 2C₁₂²/C₁₁.
-/

open Real

namespace ElasticEnergyAndBiaxialModulusOf

/-- For equal in-plane strains ε and any normal strain ε₃, the elastic energy density equals Mε² + ½C₁₁(ε₃ + 2C₁₂ε/C₁₁)². -/
theorem biaxial_elastic_energy_completed_square (e ca cb e3 : ℝ) (he : 0 < e) (hca : 0 < ca) (hcb : 0 < cb) :
    ca * (e ^ 2 + e ^ 2 + e3 ^ 2) / 2 + cb * (e * e + e * e3 + e3 * e) = (ca + cb - 2 * cb ^ 2 / ca) * e ^ 2 + ca / 2 * (e3 + 2 * cb * e / ca) ^ 2 := by
  field_simp
  ring

/-- With both in-plane strains equal to ε, the stress normal to the film, ∂f/∂ε₃, is zero at ε₃ = −2C₁₂ε/C₁₁. -/
theorem normal_stress_vanishes_at_poisson_contraction (e ca cb : ℝ) (he : 0 < e) (hca : 0 < ca) (hcb : 0 < cb) :
    deriv (fun e3 ↦ ca * (e ^ 2 + e ^ 2 + e3 ^ 2) / 2 + cb * (e * e + e * e3 + e3 * e)) ((-2) * cb * e / ca) = 0 := by
  have hder : HasDerivAt (fun e3 ↦ ca * (e ^ 2 + e ^ 2 + e3 ^ 2) / 2 + cb * (e * e + e * e3 + e3 * e)) _ ((-2) * cb * e / ca) :=
    (((((hasDerivAt_id' _).fun_pow 2).const_add (e ^ 2 + e ^ 2)).const_mul ca).div_const 2).fun_add (((((hasDerivAt_id' _).const_mul e).const_add (e * e)).fun_add ((hasDerivAt_id' _).mul_const e)).const_mul cb)
  rw [hder.deriv]
  grind

/-- At ε₁ = ε₂ = ε and ε₃ = −2C₁₂ε/C₁₁, the in-plane stress ∂f/∂ε₁, taken with ε₂ and ε₃ held fixed, equals Mε. -/
theorem in_plane_stress_eq_biaxial_modulus_mul_strain (e ca cb : ℝ) (he : 0 < e) (hca : 0 < ca) (hcb : 0 < cb) :
    deriv (fun e1 ↦ ca * (e1 ^ 2 + e ^ 2 + ((-2) * cb * e / ca) ^ 2) / 2 + cb * (e1 * e + e * ((-2) * cb * e / ca) + (-2) * cb * e / ca * e1)) e = (ca + cb - 2 * cb ^ 2 / ca) * e := by
  have hder : HasDerivAt (fun e1 ↦ ca * (e1 ^ 2 + e ^ 2 + ((-2) * cb * e / ca) ^ 2) / 2 + cb * (e1 * e + e * ((-2) * cb * e / ca) + (-2) * cb * e / ca * e1)) _ e :=
    ((((((hasDerivAt_id' _).fun_pow 2).add_const (e ^ 2)).add_const (((-2) * cb * e / ca) ^ 2)).const_mul ca).div_const 2).fun_add (((((hasDerivAt_id' _).mul_const e).add_const (e * ((-2) * cb * e / ca))).fun_add ((hasDerivAt_id' _).const_mul ((-2) * cb * e / ca))).const_mul cb)
  rw [hder.deriv]
  ring

/-- The biaxial modulus C₁₁ + C₁₂ − 2C₁₂²/C₁₁ equals (C₁₁ − C₁₂)(C₁₁ + 2C₁₂)/C₁₁. -/
theorem biaxial_modulus_factored_form (ca cb : ℝ) (hca : 0 < ca) (hcb : 0 < cb) :
    (ca - cb) * (ca + 2 * cb) / ca = ca + cb - 2 * cb ^ 2 / ca := by
  field_simp
  ring

end ElasticEnergyAndBiaxialModulusOf
